import Mathlib

/-!
# Charging energy and level spacing of a metal nanocrystal

A metal nanocrystal exchanges electrons with an electrode by weak tunnelling. Its levels are modelled as an endless ladder of equally spaced spin doublets without exchange interaction. u and v are the numbers of excess spin-up and spin-down electrons, k is their total, and g is the offset charge set by a gate, in units of electrons. The charging energy is E(k − g)², with E = e²/2C and C the total capacitance. In charging_plus_ladder_energy, D is the spacing between doublets, and the electrode's Fermi level lies midway between two of them. In linear_term_shifts_offset_charge, D is instead the coefficient of the energy term linear in k that appears when the Fermi level lies elsewhere. x is k_BT/E. For a continuum of levels, 2πx·exp(−π²x) is the leading amplitude of the ripple in the mean electron number as g varies.
-/

open Real

namespace ChargingEnergyAndLevelSpacingOf

/-- The ladder energy in units of the level spacing, (u² + v²)/2, is a quarter of the squared total electron number plus a quarter of the squared difference between spin-up and spin-down numbers. -/
theorem ladder_energy_by_total_and_spin_difference (u v : ℝ) (hu : 0 < u) (hv : 0 < v) :
    (u ^ 2 + v ^ 2) / 2 = (u + v) ^ 2 / 4 + (u - v) ^ 2 / 4 := by
  ring

/-- The charging energy plus the ladder term Dk²/4 equals a single square in k with the coefficient E + D/4 and the offset charge scaled by E/(E + D/4), plus a term independent of k. -/
theorem charging_plus_ladder_energy (E D g k : ℝ) (hE : 0 < E) (hD : 0 < D) (hg : 0 < g) (hk : 0 < k) :
    E * (k - g) ^ 2 + D * k ^ 2 / 4 = (E + D / 4) * (k - E * g / (E + D / 4)) ^ 2 + E * D * g ^ 2 / (4 * E + D) := by
  field_simp
  ring

/-- Adding an energy Dk to the charging energy is the same as lowering the offset charge g by D/(2E) and adding a term independent of k. The coefficient E of the square is unchanged. -/
theorem linear_term_shifts_offset_charge (E D g k : ℝ) (hE : 0 < E) (hD : 0 < D) (hg : 0 < g) (hk : 0 < k) :
    E * (k - g) ^ 2 + D * k = E * (k - g + D / (2 * E)) ^ 2 + D * g - D ^ 2 / (4 * E) := by
  field_simp
  ring

/-- The derivative of the ripple amplitude 2πx·exp(−π²x) with respect to x, multiplied by −x, equals the amplitude times π²x − 1. -/
theorem neg_x_mul_deriv_ripple_amplitude (x : ℝ) (hx : 0 < x) :
    (-x) * deriv (fun x ↦ 2 * π * x * exp ((-π ^ 2) * x)) x = 2 * π * x * exp ((-π ^ 2) * x) * (π ^ 2 * x - 1) := by
  have hder : HasDerivAt (fun x ↦ 2 * π * x * exp ((-π ^ 2) * x)) _ x :=
    ((hasDerivAt_id' _).const_mul (2 * π)).fun_mul ((hasDerivAt_id' _).const_mul (-π ^ 2)).exp
  rw [hder.deriv]
  ring

end ChargingEnergyAndLevelSpacingOf
